import Mathlib

/-!
# Butler–Volmer kinetics of a silver electrode near equilibrium

A silver electrode in silver nitrate solution reacts by Ag⁺ + e⁻ ⇌ Ag, a single one-electron step at uniform temperature T. The silver ion concentration at the surface equals the bulk value, and the ohmic drop is subtracted from the potential. The net current density j, positive for oxidation, then follows the Butler–Volmer equation j/j₀ = exp((1 − a)x) − exp(−a x), where j₀ is the exchange current density. Here a is the cathodic transfer coefficient and x = Fη/(RT) is the scaled overpotential, with η the electrode potential minus its equilibrium value. For small x, j/j₀ = x + p x² + q x³ + O(x⁴), with p = (1 − 2a)/2 and q = (1 − 3a + 3a²)/6. The linear law j₀x has the relative error (j₀x − j)/j.
-/

open Real

namespace ButlerVolmerKineticsOfASilver

/-- The derivative of j/j₀ with respect to the scaled overpotential x is 1 at x = 0, for every positive transfer coefficient a. -/
theorem scaled_current_slope_at_equilibrium (a : ℝ) (ha : 0 < a) :
    deriv (fun x ↦ exp ((1 - a) * x) - exp ((-a) * x)) 0 = 1 := by
  have hder : HasDerivAt (fun x ↦ exp ((1 - a) * x) - exp ((-a) * x)) _ 0 :=
    ((hasDerivAt_id' _).const_mul (1 - a)).exp.fun_sub ((hasDerivAt_id' _).const_mul (-a)).exp
  rw [hder.deriv]
  norm_num

/-- For the transfer coefficient 1/2 and a positive scaled overpotential x, the Butler–Volmer expression for j/j₀ equals 2 sinh(x/2). -/
theorem symmetric_scaled_current_eq_two_sinh (x : ℝ) (hx : 0 < x) :
    exp ((1 - 1 / 2) * x) - exp ((-(1 / 2)) * x) = 2 * sinh (x / 2) := by
  simp only [Real.sinh_eq, Real.cosh_eq, Real.tanh_eq_sinh_div_cosh]
  field_simp
  ring

/-- The difference p² − q, which is the coefficient of x² in the relative error of the linear law, equals (1 − 6a + 6a²)/12. -/
theorem linear_law_error_quadratic_coefficient (a : ℝ) (ha : 0 < a) :
    ((1 - 2 * a) / 2) ^ 2 - (1 - 3 * a + 3 * a ^ 2) / 6 = (1 - 6 * a + 6 * a ^ 2) / 12 := by
  ring

/-- The coefficient q of x³ in the expansion of j/j₀ equals 1/24 plus half the square of a − 1/2. -/
theorem cubic_current_coefficient_completed_square (a : ℝ) (ha : 0 < a) :
    (1 - 3 * a + 3 * a ^ 2) / 6 = 1 / 24 + (a - 1 / 2) ^ 2 / 2 := by
  ring

end ButlerVolmerKineticsOfASilver
